import Mathlib

/-!
# Clamped circular diaphragm under pressure: rim conditions and hoop strain

A flat, isotropic, linearly elastic circular plate without pretension forms the diaphragm of a capacitance pressure gauge. Its rim is clamped and held radially. In the theorems, aa is its radius a, pp the pressure difference p, DD the flexural rigidity D, n the Poisson ratio ν, and x the reduced radius ρ = r/a.

Two profiles are taken as given. The small deflection is w = w₀(1 − r²/a²)², with w₀ = pa⁴/(64D). The radial displacement that minimises the von Kármán stretching energy for this shape is u = (w₀²/a)·Ush, where

Ush = [(5 − 3ν)ρ − 6(3 − ν)ρ³ + 4(5 − ν)ρ⁵ − (7 − ν)ρ⁷]/6.

The symbol et is the hoop strain u/r in units of w₀²/a².
-/

open Real

namespace ClampedCircularDiaphragmUnderPressureRim

/-- The deflection w = (pa⁴/(64D))·(1 − r²/a²)² is zero at the rim r = a. -/
theorem deflection_vanishes_at_rim (aa pp DD : ℝ) (haa : 0 < aa) (hpp : 0 < pp) (hDD : 0 < DD) :
    pp * aa ^ 4 / (64 * DD) * (1 - aa ^ 2 / aa ^ 2) ^ 2 = 0 := by
  field_simp
  ring

/-- The polynomial giving the reduced radial displacement is zero at the rim ρ = 1, for any positive Poisson ratio. -/
theorem radial_displacement_vanishes_at_rim (n : ℝ) (hn : 0 < n) :
    ((5 - 3 * n) * 1 - 6 * (3 - n) * 1 ^ 3 + 4 * (5 - n) * 1 ^ 5 - (7 - n) * 1 ^ 7) / 6 = 0 := by
  ring

/-- The reduced hoop strain et = [5 − 3ν − 6(3 − ν)ρ² + 4(5 − ν)ρ⁴ − (7 − ν)ρ⁶]/6, multiplied by the reduced radius ρ, equals the reduced radial displacement Ush. -/
theorem hoop_strain_times_radius_eq_radial_displacement (x n Ush et : ℝ) (hx : 0 < x) (hn : 0 < n)
    (eUsh : Ush = ((5 - 3 * n) * x - 6 * (3 - n) * x ^ 3 + 4 * (5 - n) * x ^ 5 - (7 - n) * x ^ 7) / 6)
    (eet : et = (5 - 3 * n - 6 * (3 - n) * x ^ 2 + 4 * (5 - n) * x ^ 4 - (7 - n) * x ^ 6) / 6) :
    et * x = Ush := by
  subst eet eUsh
  ring

end ClampedCircularDiaphragmUnderPressureRim
